import Mathlib

/-!
# Mean-square error in Wang–Landau sampling and the energy of a Cu–Au cell

Wang–Landau sampling estimates the logarithm of the configuration count in each of m bins, adding gm = ln f to the visited bin's estimate each step. For small errors, small gm and a fast walker, the mean-square error V (common offset removed) obeys dV/dt = −(2·gm/m)(V−kp·gm), taken as given. Here t counts steps, kp = sg(m−1)/(2m), and sg is the factor by which correlations multiply the bin-averaged histogram variance. Vt is V at constant gm, starting from va. Vq is V under ln f = m/t, following a stationary run at ln f = m/t1 until time t1.

The example is a periodic fcc cell with 8 Au (σ=+1) and 8 Cu (σ=−1) atoms and nearest-neighbour energy JΣσσ′. Its four four-site sublattices hold n1, n2, n3 and 8−n1−n2−n3 Au atoms; each site couples once to every site of the other sublattices.
-/

open Real

namespace MeanSquareErrorInWangLandau

/-- At constant ln f = gm, the mean-square error Vt = va·exp(−2·gm·t/m) + kp·gm·(1 − exp(−2·gm·t/m)) satisfies dV/dt = −(2·gm/m)(V − kp·gm). -/
theorem constant_ln_f_error_solves_relaxation_equation (t m kp gm va Vt : ℝ) (ht : 0 < t) (hm : 0 < m) (hkp : 0 < kp) (hgm : 0 < gm)
    (hva : 0 < va)
    (eVt : Vt = va * exp ((-2) * gm * t / m) + kp * gm * (1 - exp ((-2) * gm * t / m))) :
    deriv (fun t ↦ va * exp ((-2) * gm * t / m) + kp * gm * (1 - exp ((-2) * gm * t / m))) t = (-2) * gm / m * (Vt - kp * gm) := by
  subst eVt
  have hder : HasDerivAt (fun t ↦ va * exp ((-2) * gm * t / m) + kp * gm * (1 - exp ((-2) * gm * t / m))) _ t :=
    ((((hasDerivAt_id' _).const_mul ((-2) * gm)).div_const m).exp.const_mul va).fun_add (((((hasDerivAt_id' _).const_mul ((-2) * gm)).div_const m).exp.const_sub 1).const_mul (kp * gm))
  rw [hder.deriv]
  ring

/-- The mean-square error Vq = (sg(m − 1)/t)(1 − t1/(2t)) satisfies dV/dt = −(2/t)(V − kp·m/t) with kp = sg(m − 1)/(2m). This is the error equation for the schedule ln f = m/t. -/
theorem inverse_time_schedule_error_solves_relaxation_equation (t m sg t1 Vq : ℝ) (ht : 0 < t) (hm : 0 < m) (hsg : 0 < sg) (ht1 : 0 < t1)
    (eVq : Vq = sg * (m - 1) / t * (1 - t1 / (2 * t))) :
    deriv (fun t ↦ sg * (m - 1) / t * (1 - t1 / (2 * t))) t = (-2) / t * (Vq - sg * (m - 1) / (2 * m) * m / t) := by
  subst eVq
  have hder : HasDerivAt (fun t ↦ sg * (m - 1) / t * (1 - t1 / (2 * t))) _ t :=
    ((hasDerivAt_const _ (sg * (m - 1))).fun_div (hasDerivAt_id' _) (by positivity)).fun_mul (((hasDerivAt_const _ t1).fun_div ((hasDerivAt_id' _).const_mul 2) (by positivity)).const_sub 1)
  rw [hder.deriv]
  field_simp
  ring

/-- At t = t1, the expression for Vq equals sg(m − 1)/(2·t1), which is the stationary mean-square error kp·ln f for ln f = m/t1. -/
theorem inverse_time_schedule_error_starts_at_stationary_value (m sg t1 : ℝ) (hm : 0 < m) (hsg : 0 < sg) (ht1 : 0 < t1) :
    sg * (m - 1) / t1 * (1 - t1 / (2 * t1)) = sg * (m - 1) / (2 * t1) := by
  field_simp
  ring

/-- Let the four sublattices hold Nₐ Au atoms, 8 in total, and let μₐ = 2(Nₐ − 2) be the sum of σ on sublattice a. The sum of the products of the μₐ over the six pairs of sublattices, which is the energy in units of J, equals −2Σₐ(Nₐ − 2)². -/
theorem cu_au_energy_as_sum_of_squared_sublattice_deviations (n1 n2 n3 : ℝ) :
    (2 * n1 - 4) * (2 * n2 - 4) + (2 * n1 - 4) * (2 * n3 - 4) + (2 * n2 - 4) * (2 * n3 - 4) + (12 - 2 * n1 - 2 * n2 - 2 * n3) * (2 * n1 + 2 * n2 + 2 * n3 - 12) = (-2) * ((n1 - 2) ^ 2 + (n2 - 2) ^ 2 + (n3 - 2) ^ 2 + (6 - n1 - n2 - n3) ^ 2) := by
  ring

end MeanSquareErrorInWangLandau
